import Mathlib

/-!
# Zigzag graphene ribbon: logarithmic derivative of the quantisation function and derivative of the energy error bound

Consider a graphene ribbon of N zigzag chains in the nearest-neighbour tight-binding model, with hopping energy t, zero on-site energy and non-interacting electrons. Let g = 2|cos(ka/2)|, where k is the wave number and a the lattice period along the edge. Edge states have energies outside the bulk bands. For g > 0 their imaginary wave number across the ribbon, iκ with κ > 0, obeys the quantisation condition g = sinh(Nκ)/sinh((N+1)κ), whose right side is the quantisation function. In the first theorem, x is κ and m is N, taken as any positive real number.

The positive edge-state energy E₊ is approximately t(1−g²)gᴺ for gᴺ ≪ 1. The relative error (E₊ − t(1−g²)gᴺ)/E₊ is at most y²(1 + 2 ln(1/y)), where y = gᴺ, as in the second theorem. The quantisation condition and this bound are taken as given. In the theorems, log is the natural logarithm.
-/

open Real

namespace ZigzagGrapheneRibbonLogarithmicDerivativeOf

/-- For x > 0 and m > 0, the derivative with respect to x of the logarithm of the quantisation function, ln(sinh(mx)/sinh((m+1)x)), equals m coth(mx) − (m+1) coth((m+1)x). -/
theorem log_derivative_of_quantisation_function (x m : ℝ) (hx : 0 < x) (hm : 0 < m) :
    deriv (fun x ↦ log (sinh (m * x) / sinh ((m + 1) * x))) x = m * cosh (m * x) / sinh (m * x) - (m + 1) * cosh ((m + 1) * x) / sinh ((m + 1) * x) := by
  have hder : HasDerivAt (fun x ↦ log (sinh (m * x) / sinh ((m + 1) * x))) _ x :=
    (((hasDerivAt_id' _).const_mul m).sinh.fun_div ((hasDerivAt_id' _).const_mul (m + 1)).sinh (by positivity)).log (by positivity)
  rw [hder.deriv]
  field_simp

/-- For y > 0, the derivative with respect to y of y²(1 + 2 ln(1/y)), the expression in the bound on the relative error of the approximate edge-state energy, equals 4y ln(1/y). -/
theorem derivative_of_energy_error_bound (y : ℝ) (hy : 0 < y) :
    deriv (fun y ↦ y ^ 2 * (1 + 2 * log (1 / y))) y = 4 * y * log (1 / y) := by
  have hder : HasDerivAt (fun y ↦ y ^ 2 * (1 + 2 * log (1 / y))) _ y :=
    ((hasDerivAt_id' _).fun_pow 2).fun_mul (((((hasDerivAt_const _ 1).fun_div (hasDerivAt_id' _) (by positivity)).log (by positivity)).const_mul 2).const_add 1)
  rw [hder.deriv]
  field_simp
  ring

end ZigzagGrapheneRibbonLogarithmicDerivativeOf
